import Mathlib

/-!
# Film and multilayer amplitudes from a reflectance swing curve

An absorber film lies on a multilayer mirror. Two reflected waves interfere, one from the film's top surface (amplitude aa) and one from the multilayer (amplitude bb at a stated contact); multiple bounces are neglected. Plotted against film thickness, the reflectance oscillates with period P and touches its upper, lower and upper envelopes at three successive contacts. The multilayer amplitude falls as exp(−2Kz) with thickness z counted from the lower contact, and by the factor s between neighbouring contacts. The square roots of the three reflectances are y1, y2 and y3, with the multilayer wave the stronger at the lower contact. Ds is y1 + 2·y2 + y3, asurf is the top-surface amplitude computed from the readings, and u is twice the film thickness at the first contact divided by P.
-/

open Real

namespace FilmAndMultilayerAmplitudesFromA

/-- At a lower contact, where the multilayer amplitude is bb, the reflectance changes with film thickness at the rate 4·K·bb·(aa − bb). -/
theorem reflectance_slope_at_lower_contact (aa bb K P : ℝ) (haa : 0 < aa) (hbb : 0 < bb) (hK : 0 < K) (hP : 0 < P) :
    deriv (fun z ↦ aa ^ 2 + bb ^ 2 * exp ((-4) * K * z) - 2 * aa * bb * exp ((-2) * K * z) * cos (2 * π * z / P)) 0 = 4 * K * bb * (aa - bb) := by
  have hder : HasDerivAt (fun z ↦ aa ^ 2 + bb ^ 2 * exp ((-4) * K * z) - 2 * aa * bb * exp ((-2) * K * z) * cos (2 * π * z / P)) _ 0 :=
    ((((hasDerivAt_id' _).const_mul ((-4) * K)).exp.const_mul (bb ^ 2)).const_add (aa ^ 2)).fun_sub ((((hasDerivAt_id' _).const_mul ((-2) * K)).exp.const_mul (2 * aa * bb)).fun_mul (((hasDerivAt_id' _).const_mul (2 * π)).div_const P).cos)
  rw [hder.deriv]
  simp
  ring

/-- With bb the multilayer amplitude at the first upper contact, the sum of the second and third root reflectances divided by the sum of the first and second equals the damping factor s. -/
theorem damping_factor_from_three_contacts (aa bb s : ℝ) (haa : 0 < aa) (hbb : 0 < bb) (hs : 0 < s)
    (hne : aa + bb + (s * bb - aa) ≠ 0) :
    (s * bb - aa + (aa + s ^ 2 * bb)) / (aa + bb + (s * bb - aa)) = s := by
  field_simp
  ring

/-- With bb the multilayer amplitude at the first upper contact, the product of the two upper root reflectances minus the square of the lower one, divided by the first plus twice the second plus the third, equals the top-surface amplitude aa. -/
theorem surface_amplitude_from_three_contacts (aa bb s : ℝ) (haa : 0 < aa) (hbb : 0 < bb) (hs : 0 < s)
    (hne : aa + bb + 2 * (s * bb - aa) + (aa + s ^ 2 * bb) ≠ 0) :
    ((aa + bb) * (aa + s ^ 2 * bb) - (s * bb - aa) ^ 2) / (aa + bb + 2 * (s * bb - aa) + (aa + s ^ 2 * bb)) = aa := by
  grind

/-- The logarithmic damping −ln s, written as log(y1 + y2) − log(y2 + y3), responds to a small relative change in y1 with the coefficient y1/(y1 + y2). -/
theorem log_damping_sensitivity_to_first_root (y1 y2 y3 : ℝ) (hy1 : 0 < y1) (hy2 : 0 < y2) (hy3 : 0 < y3) :
    y1 * deriv (fun y1 ↦ log (y1 + y2) - log (y2 + y3)) y1 = y1 / (y1 + y2) := by
  have hder : HasDerivAt (fun y1 ↦ log (y1 + y2) - log (y2 + y3)) _ y1 :=
    (((hasDerivAt_id' _).add_const y2).log (by positivity)).sub_const (log (y2 + y3))
  rw [hder.deriv]
  ring

/-- The logarithmic damping −ln s responds to a small relative change in y2, the root reflectance at the lower contact, with the coefficient y2/(y1 + y2) − y2/(y2 + y3). -/
theorem log_damping_sensitivity_to_second_root (y1 y2 y3 : ℝ) (hy1 : 0 < y1) (hy2 : 0 < y2) (hy3 : 0 < y3) :
    y2 * deriv (fun y2 ↦ log (y1 + y2) - log (y2 + y3)) y2 = y2 / (y1 + y2) - y2 / (y2 + y3) := by
  have hder : HasDerivAt (fun y2 ↦ log (y1 + y2) - log (y2 + y3)) _ y2 :=
    (((hasDerivAt_id' _).const_add y1).log (by positivity)).fun_sub (((hasDerivAt_id' _).add_const y3).log (by positivity))
  rw [hder.deriv]
  ring

/-- The logarithmic damping −ln s responds to a small relative change in y3 with the coefficient −y3/(y2 + y3). -/
theorem log_damping_sensitivity_to_third_root (y1 y2 y3 : ℝ) (hy1 : 0 < y1) (hy2 : 0 < y2) (hy3 : 0 < y3) :
    y3 * deriv (fun y3 ↦ log (y1 + y2) - log (y2 + y3)) y3 = (-y3) / (y2 + y3) := by
  have hder : HasDerivAt (fun y3 ↦ log (y1 + y2) - log (y2 + y3)) _ y3 :=
    (((hasDerivAt_id' _).const_add y2).log (by positivity)).const_sub (log (y1 + y2))
  rw [hder.deriv]
  ring

/-- The three coefficients with which the logarithmic damping responds to relative changes in y1, y2 and y3 add to zero. -/
theorem log_damping_sensitivities_sum_to_zero (y1 y2 y3 : ℝ) (hy1 : 0 < y1) (hy2 : 0 < y2) (hy3 : 0 < y3) :
    y1 / (y1 + y2) + y2 / (y1 + y2) - y2 / (y2 + y3) - y3 / (y2 + y3) = 0 := by
  field_simp
  ring

/-- The derivative of the computed top-surface amplitude with respect to y1, at fixed y2 and y3, is (y3 − asurf)/Ds. -/
theorem surface_amplitude_deriv_first_root (y1 y2 y3 Ds asurf : ℝ) (hy1 : 0 < y1) (hy2 : 0 < y2) (hy3 : 0 < y3)
    (eDs : Ds = y1 + 2 * y2 + y3) (easurf : asurf = (y1 * y3 - y2 ^ 2) / Ds) :
    deriv (fun y1 ↦ (y1 * y3 - y2 ^ 2) / (y1 + 2 * y2 + y3)) y1 = (y3 - asurf) / Ds := by
  subst easurf eDs
  have hder : HasDerivAt (fun y1 ↦ (y1 * y3 - y2 ^ 2) / (y1 + 2 * y2 + y3)) _ y1 :=
    (((hasDerivAt_id' _).mul_const y3).sub_const (y2 ^ 2)).fun_div (((hasDerivAt_id' _).add_const (2 * y2)).add_const y3) (by positivity)
  rw [hder.deriv]
  field_simp

/-- The derivative of the computed top-surface amplitude with respect to y2, at fixed y1 and y3, is −2·(y2 + asurf)/Ds. -/
theorem surface_amplitude_deriv_second_root (y1 y2 y3 Ds asurf : ℝ) (hy1 : 0 < y1) (hy2 : 0 < y2) (hy3 : 0 < y3)
    (eDs : Ds = y1 + 2 * y2 + y3) (easurf : asurf = (y1 * y3 - y2 ^ 2) / Ds) :
    deriv (fun y2 ↦ (y1 * y3 - y2 ^ 2) / (y1 + 2 * y2 + y3)) y2 = (-2) * (y2 + asurf) / Ds := by
  subst easurf eDs
  have hder : HasDerivAt (fun y2 ↦ (y1 * y3 - y2 ^ 2) / (y1 + 2 * y2 + y3)) _ y2 :=
    (((hasDerivAt_id' _).fun_pow 2).const_sub (y1 * y3)).fun_div ((((hasDerivAt_id' _).const_mul 2).const_add y1).add_const y3) (by positivity)
  rw [hder.deriv]
  field_simp
  ring

/-- The derivative of the computed top-surface amplitude with respect to y3, at fixed y1 and y2, is (y1 − asurf)/Ds. -/
theorem surface_amplitude_deriv_third_root (y1 y2 y3 Ds asurf : ℝ) (hy1 : 0 < y1) (hy2 : 0 < y2) (hy3 : 0 < y3)
    (eDs : Ds = y1 + 2 * y2 + y3) (easurf : asurf = (y1 * y3 - y2 ^ 2) / Ds) :
    deriv (fun y3 ↦ (y1 * y3 - y2 ^ 2) / (y1 + 2 * y2 + y3)) y3 = (y1 - asurf) / Ds := by
  subst easurf eDs
  have hder : HasDerivAt (fun y3 ↦ (y1 * y3 - y2 ^ 2) / (y1 + 2 * y2 + y3)) _ y3 :=
    (((hasDerivAt_id' _).const_mul y1).sub_const (y2 ^ 2)).fun_div ((hasDerivAt_id' _).const_add (y1 + 2 * y2)) (by positivity)
  rw [hder.deriv]
  field_simp

/-- The logarithm of the multilayer amplitude extrapolated to zero film thickness responds to a small relative change in the first reflectance, y1², with the coefficient (y1/2)·((2 + u)/(y1 + y2) − 1/Ds), at fixed u. -/
theorem log_multilayer_amplitude_sensitivity_to_first_reflectance (y1 y2 y3 u Ds : ℝ) (hy1 : 0 < y1) (hy2 : 0 < y2) (hy3 : 0 < y3) (hu : 0 < u)
    (eDs : Ds = y1 + 2 * y2 + y3) :
    y1 * deriv (fun y1 ↦ 2 * log (y1 + y2) - log (y1 + 2 * y2 + y3) + u * (log (y1 + y2) - log (y2 + y3))) y1 / 2 = y1 / 2 * ((2 + u) / (y1 + y2) - 1 / Ds) := by
  subst eDs
  have hder : HasDerivAt (fun y1 ↦ 2 * log (y1 + y2) - log (y1 + 2 * y2 + y3) + u * (log (y1 + y2) - log (y2 + y3))) _ y1 :=
    (((((hasDerivAt_id' _).add_const y2).log (by positivity)).const_mul 2).fun_sub ((((hasDerivAt_id' _).add_const (2 * y2)).add_const y3).log (by positivity))).fun_add (((((hasDerivAt_id' _).add_const y2).log (by positivity)).sub_const (log (y2 + y3))).const_mul u)
  rw [hder.deriv]
  ring

/-- The logarithm of the multilayer amplitude extrapolated to zero film thickness responds to a small relative change in the second reflectance, y2², with the coefficient (y2/2)·((2 + u)/(y1 + y2) − u/(y2 + y3) − 2/Ds), at fixed u. -/
theorem log_multilayer_amplitude_sensitivity_to_second_reflectance (y1 y2 y3 u Ds : ℝ) (hy1 : 0 < y1) (hy2 : 0 < y2) (hy3 : 0 < y3) (hu : 0 < u)
    (eDs : Ds = y1 + 2 * y2 + y3) :
    y2 * deriv (fun y2 ↦ 2 * log (y1 + y2) - log (y1 + 2 * y2 + y3) + u * (log (y1 + y2) - log (y2 + y3))) y2 / 2 = y2 / 2 * ((2 + u) / (y1 + y2) - u / (y2 + y3) - 2 / Ds) := by
  subst eDs
  have hder : HasDerivAt (fun y2 ↦ 2 * log (y1 + y2) - log (y1 + 2 * y2 + y3) + u * (log (y1 + y2) - log (y2 + y3))) _ y2 :=
    (((((hasDerivAt_id' _).const_add y1).log (by positivity)).const_mul 2).fun_sub (((((hasDerivAt_id' _).const_mul 2).const_add y1).add_const y3).log (by positivity))).fun_add (((((hasDerivAt_id' _).const_add y1).log (by positivity)).fun_sub (((hasDerivAt_id' _).add_const y3).log (by positivity))).const_mul u)
  rw [hder.deriv]
  ring

end FilmAndMultilayerAmplitudesFromA
